import Mathlib

/-!
# Plasma dicing of silicon: die size, reactant supply and cut time

A plasma etches the streets between square silicon dies through a wafer of area A and thickness hh. The dies have side L, the streets width s. The exposed area fraction is fs for this pattern and f in general. Only street floors consume reactant: k times its density, per unit area and time, at every depth.

The chamber of volume V has uniform reactant density. The source produces G reactant atoms per unit time; pumping and walls remove them with lifetime tau. Removing one silicon atom uses nu reactant atoms, and silicon has Nsi atoms per unit volume.

Lamr = k·A·tau/V is the loading constant, nf the steady reactant density, Rf the steady etch rate and R0r its limit for f → 0. After a start with an empty chamber, nt is the density at time x and tauf its time constant.
-/

open Real

namespace PlasmaDicingOfSiliconDieSize

/-- The exposed fraction, written as one minus the die's share of the unit cell, equals the street area s(2L + s) divided by the cell area (L + s)². -/
theorem exposed_fraction_eq_street_area_over_cell_area (L s fs : ℝ) (hL : 0 < L) (hs : 0 < s) (efs : fs = 1 - L ^ 2 / (L + s) ^ 2) :
    fs = s * (2 * L + s) / (L + s) ^ 2 := by
  subst efs
  field_simp
  ring

/-- At fixed street width, the derivative of the exposed fraction with respect to the die side L is −2Ls/(L + s)³. -/
theorem deriv_exposed_fraction_wrt_die_side (L s : ℝ) (hL : 0 < L) (hs : 0 < s) :
    deriv (fun L ↦ 1 - L ^ 2 / (L + s) ^ 2) L = (-2) * L * s / (L + s) ^ 3 := by
  have hder : HasDerivAt (fun L ↦ 1 - L ^ 2 / (L + s) ^ 2) _ L :=
    (((hasDerivAt_id' _).fun_pow 2).fun_div (((hasDerivAt_id' _).add_const s).fun_pow 2) (by positivity)).const_sub 1
  rw [hder.deriv]
  field_simp
  ring

/-- The density nt, which approaches nf exponentially with time constant tauf, satisfies the reactant balance: the rate of change of the number of reactant atoms in the chamber is production minus chamber losses minus consumption by the street floors. -/
theorem startup_density_satisfies_reactant_balance (x G V tau k A f Lamr nf tauf nt : ℝ) (hx : 0 < x) (hG : 0 < G) (hV : 0 < V)
    (htau : 0 < tau) (hk : 0 < k) (hA : 0 < A) (hf : 0 < f) (eLamr : Lamr = k * A * tau / V)
    (enf : nf = G * tau / V / (1 + Lamr * f)) (etauf : tauf = tau / (1 + Lamr * f))
    (ent : nt = nf * (1 - exp ((-x) / tauf))) :
    V * deriv (fun x ↦ G * tau / V / (1 + k * A * tau / V * f) * (1 - exp ((-x) / (tau / (1 + k * A * tau / V * f))))) x = G - nt * V / tau - k * nt * A * f := by
  subst ent etauf enf eLamr
  have hder : HasDerivAt (fun x ↦ G * tau / V / (1 + k * A * tau / V * f) * (1 - exp ((-x) / (tau / (1 + k * A * tau / V * f))))) _ x :=
    (((hasDerivAt_id' _).fun_neg.div_const (tau / (1 + k * A * tau / V * f))).exp.const_sub 1).const_mul (G * tau / V / (1 + k * A * tau / V * f))
  rw [hder.deriv]
  field_simp
  ring

/-- The etch rate at the steady reactant density equals the unloaded rate R0r divided by 1 + Lamr·f. -/
theorem steady_etch_rate_eq_unloaded_rate_over_loading_factor (G V tau k A nu Nsi f Lamr R0r nf Rf : ℝ) (hG : 0 < G) (hV : 0 < V) (htau : 0 < tau)
    (hk : 0 < k) (hA : 0 < A) (hnu : 0 < nu) (hNsi : 0 < Nsi) (hf : 0 < f)
    (eLamr : Lamr = k * A * tau / V) (eR0r : R0r = k * G * tau / (nu * Nsi * V))
    (enf : nf = G * tau / V / (1 + Lamr * f)) (eRf : Rf = k * nf / (nu * Nsi)) :
    Rf = R0r / (1 + Lamr * f) := by
  subst eRf enf eR0r eLamr
  ring

/-- The steady-state cut time is the sum of the unloaded time hh/R0r and the time the source needs to produce the reactant atoms used by the removed silicon. -/
theorem cut_time_eq_unloaded_time_add_silicon_supply_time (G V tau k A nu Nsi hh f Lamr R0r : ℝ) (hG : 0 < G) (hV : 0 < V) (htau : 0 < tau)
    (hk : 0 < k) (hA : 0 < A) (hnu : 0 < nu) (hNsi : 0 < Nsi) (hhh : 0 < hh) (hf : 0 < f)
    (eLamr : Lamr = k * A * tau / V) (eR0r : R0r = k * G * tau / (nu * Nsi * V)) :
    hh / R0r * (1 + Lamr * f) = hh / R0r + nu * Nsi * A * f * hh / G := by
  subst eR0r eLamr
  field_simp

/-- The number of reactant atoms produced during the steady-state cut time hh/Rf equals the number lost to pumping and walls, nu·Nsi·hh·V/(k·tau), plus the number used to remove the silicon, nu·Nsi·A·f·hh. -/
theorem reactant_produced_during_cut_eq_chamber_loss_add_silicon_use (G V tau k A nu Nsi hh f Lamr nf Rf : ℝ) (hG : 0 < G) (hV : 0 < V) (htau : 0 < tau)
    (hk : 0 < k) (hA : 0 < A) (hnu : 0 < nu) (hNsi : 0 < Nsi) (hhh : 0 < hh) (hf : 0 < f)
    (eLamr : Lamr = k * A * tau / V) (enf : nf = G * tau / V / (1 + Lamr * f))
    (eRf : Rf = k * nf / (nu * Nsi)) :
    G * hh / Rf = nu * Nsi * hh * V / (k * tau) + nu * Nsi * A * f * hh := by
  subst eRf enf eLamr
  field_simp

end PlasmaDicingOfSiliconDieSize
